import Mathlib

/-!
# Voltage-time dilemma: ratio of retention time to write time for linear ionic drift

A memory cell stores its state in dilute, non-interacting ions of charge q in a layer of thickness Ls. A voltage Vs writes it by drift in a uniform field; field-free diffusion erases it. Both occur at the same thermal energy theta = k_B·T. In a field Ef the ion flux is μ·Ef·n − Ds·dn/dx, with position x, concentration n, constant mobility μ and constant diffusion coefficient Ds. In equilibrium, n is proportional to exp(q·Ef·x/theta).

The write time is the drift time Ls²/(μ·Vs). At the retention time Ls²/(2·Ds), the root-mean-square displacement reaches Ls. Defining both times instead as mean first-arrival times at the opposite electrode, starting from a reflecting one, gives the retention-to-write ratio uu²/(2·(uu − 1 + exp(−uu))), where uu = q·Vs/theta. These expressions are taken as given.
-/

open Real

namespace VoltageTimeDilemmaRatioOfRetention

/-- For the Boltzmann profile n = exp(q·Ef·x/theta), the quotient Ds·(dn/dx)/(Ef·n), which is the mobility at which drift and diffusion cancel, equals q·Ds/theta. -/
theorem einstein_relation_from_boltzmann_profile (x Ds q theta Ef : ℝ) (hx : 0 < x) (hDs : 0 < Ds) (hq : 0 < q) (htheta : 0 < theta)
    (hEf : 0 < Ef) :
    Ds * deriv (fun x ↦ exp (q * Ef * x / theta)) x / (Ef * exp (q * Ef * x / theta)) = q * Ds / theta := by
  have hder : HasDerivAt (fun x ↦ exp (q * Ef * x / theta)) _ x :=
    (((hasDerivAt_id' _).const_mul (q * Ef)).div_const theta).exp
  rw [hder.deriv]
  field_simp

/-- With the Einstein mobility μ = q·Ds/theta, the retention time Ls²/(2·Ds) divided by the write time Ls²/(μ·Vs) equals q·Vs/(2·theta), independent of the thickness and the diffusion coefficient. -/
theorem retention_to_write_time_ratio (Ds Ls Vs q theta : ℝ) (hDs : 0 < Ds) (hLs : 0 < Ls) (hVs : 0 < Vs) (hq : 0 < q)
    (htheta : 0 < theta) :
    Ls ^ 2 / (2 * Ds) / (Ls ^ 2 / (q * Ds / theta * Vs)) = q * Vs / (2 * theta) := by
  field_simp

/-- For uu > 0 and a nonzero denominator, the ratio of the mean first-arrival times minus the drift result uu/2 equals uu·(1 − exp(−uu))/(2·(uu − 1 + exp(−uu))). -/
theorem arrival_time_ratio_minus_drift_ratio (uu : ℝ) (huu : 0 < uu) (hne : 2 * (uu - 1 + exp (-uu)) ≠ 0) :
    uu ^ 2 / (2 * (uu - 1 + exp (-uu))) - uu / 2 = uu * (1 - exp (-uu)) / (2 * (uu - 1 + exp (-uu))) := by
  grind

/-- For uu > 0, the auxiliary function uu − 2 + (uu + 2)·exp(−uu), used to bound the ratio of the mean first-arrival times from above, has the derivative 1 − (1 + uu)·exp(−uu) with respect to uu. -/
theorem deriv_of_upper_bound_auxiliary_function (uu : ℝ) (huu : 0 < uu) :
    deriv (fun uu ↦ uu - 2 + (uu + 2) * exp (-uu)) uu = 1 - (1 + uu) * exp (-uu) := by
  have hder : HasDerivAt (fun uu ↦ uu - 2 + (uu + 2) * exp (-uu)) _ uu :=
    ((hasDerivAt_id' _).sub_const 2).fun_add (((hasDerivAt_id' _).add_const 2).fun_mul (hasDerivAt_id' _).fun_neg.exp)
  rw [hder.deriv]
  ring

end VoltageTimeDilemmaRatioOfRetention
